import Mathlib

/-!
# Clock period and frequency loss of a temporal majority latch

A temporal latch captures a data waveform and two copies of it, delayed by g and 2g, at the same clock edge, and a voter outputs the majority value. A transient of width v may corrupt the data once. The storage elements need a steady input from the setup time a before the edge until the hold time b after it.

If all three samples are to see settled data and the transient is to be rejected whenever it starts, the clock period must exceed p + 2(v + a + b). In this bound, p is the sum of the longest clock-to-output time, voter delay and logic delay and the setup time.

In the frequency comparison, p is instead the shortest period of a stage with single storage elements, without voter or delays. The longest voter delay is q, and the shortest period with the temporal latch is p + q + 2g.
-/

open Real

namespace ClockPeriodAndFrequencyLossOf

/-- The lower bound p + 2(v + a + b) on the clock period has the derivative 2 with respect to the transient width v. -/
theorem deriv_period_bound_wrt_transient_width (v a b p : ℝ) (hv : 0 < v) (ha : 0 < a) (hb : 0 < b) (hp : 0 < p) :
    deriv (fun v ↦ p + 2 * (v + a + b)) v = 2 := by
  have hder : HasDerivAt (fun v ↦ p + 2 * (v + a + b)) _ v :=
    ((((hasDerivAt_id' _).add_const a).add_const b).const_mul 2).const_add p
  rw [hder.deriv]
  ring

/-- Going from the shortest period p of the unprotected stage to the period p + q + 2g with the temporal latch lowers the clock frequency by the fraction (q + 2g)/(p + q + 2g). -/
theorem fractional_clock_frequency_loss (g p q : ℝ) (hg : 0 < g) (hp : 0 < p) (hq : 0 < q) :
    1 - 1 / (p + q + 2 * g) / (1 / p) = (q + 2 * g) / (p + q + 2 * g) := by
  field_simp
  ring

end ClockPeriodAndFrequencyLossOf
